import Mathlib

/-!
# Free energies of an epitaxial layer with two competing crystal forms

A flat, uniformly strained layer on a rigid substrate can take form m (metastable in bulk) or s (stable in bulk), of equal composition. Per formula unit, um, us are the unstrained bulk free energies, vm, vs the unstrained volumes, and fm = um + wm·vm, fs = us + ws·vs the strained free energies; wm, ws are strain energies per unstrained volume. Per unit area, sm, ss are surface energies, im1, is1 substrate interface energies, Gm = sm + im1, Gs = ss + is1, and gb is the energy of a boundary between the forms. These quantities are independent of thickness. A pure layer with n formula units per area has free energy n·fm + Gm or n·fs + Gs; layers are compared at equal n. n1, n2, n3 are sublayer amounts per area, and lam shifts the energy reference. All variables are taken positive.
-/

open Real

namespace FreeEnergiesOfAnEpitaxialLayer

/-- Let h = (Gs − Gm)/(um/vm + wm − (vs/vm)(us/vs + ws)), with nonzero denominator. At the amount n = h/vm, corresponding to an unstrained thickness h of form m, the pure layers of forms m and s have equal free energy per unit area. -/
theorem free_energies_equal_at_critical_thickness (um us vm vs wm ws Gm Gs : ℝ) (hum : 0 < um) (hus : 0 < us) (hvm : 0 < vm) (hvs : 0 < vs)
    (hwm : 0 < wm) (hws : 0 < ws) (hGm : 0 < Gm) (hGs : 0 < Gs)
    (hne : um / vm + wm - vs / vm * (us / vs + ws) ≠ 0) :
    (Gs - Gm) / (um / vm + wm - vs / vm * (us / vs + ws)) / vm * (um + wm * vm) + Gm - (Gs - Gm) / (um / vm + wm - vs / vm * (us / vs + ws)) / vm * (us + ws * vs) = Gs := by
  grind

/-- When the same constant lam is added to both bulk free energies um and us, the denominator of the critical thickness equals (um − us)/vm + wm − (vs/vm)·ws, which does not contain lam. -/
theorem critical_thickness_denominator_independent_of_energy_reference (um us vm vs wm ws lam : ℝ) (hum : 0 < um) (hus : 0 < us) (hvm : 0 < vm) (hvs : 0 < vs)
    (hwm : 0 < wm) (hws : 0 < ws) (hlam : 0 < lam) :
    (um + lam) / vm + wm - vs / vm * ((us + lam) / vs + ws) = (um - us) / vm + wm - vs / vm * ws := by
  field_simp
  ring

/-- For a stack with amounts n1 of form m at the bottom, n2 of form s in the middle and n3 of form m on top, the free energy per unit area minus that of a pure s layer with the same total amount is the sum of a volume term (n1 + n3)(fm − fs), a bottom term im1 + gb − is1 and a top term sm + gb − ss. -/
theorem three_sublayer_stack_free_energy_relative_to_pure_s (n1 n2 n3 fm fs im1 is1 sm ss gb : ℝ) (hn1 : 0 < n1) (hn2 : 0 < n2) (hn3 : 0 < n3)
    (hfm : 0 < fm) (hfs : 0 < fs) (him1 : 0 < im1) (his1 : 0 < is1) (hsm : 0 < sm)
    (hss : 0 < ss) (hgb : 0 < gb) :
    (n1 + n3) * fm + n2 * fs + im1 + 2 * gb + sm - ((n1 + n2 + n3) * fs + is1 + ss) = (n1 + n3) * (fm - fs) + (im1 + gb - is1) + (sm + gb - ss) := by
  ring

end FreeEnergiesOfAnEpitaxialLayer
